import Mathlib

/-!
# Landing an electrostatic switch at zero speed with a coasting pulse

A rigid plate of area As hangs on linear springs of total stiffness kk, parallel to a dielectric-coated electrode, without damping or fringing. Starting at rest, it is pulled by a constant voltage Vs, then coasts at zero voltage toward a stop at travel xs. With gap permittivity es, the capacitance at travel x is es·As/(gs − x), where gs is the electrical gap at rest, including the dielectric's contribution. The field's work is Vs²/2 times the capacitance gained.

In the force theorem, u is the travel x; elsewhere u and s are travels divided by gs. The pulse strength is ls = es·As·Vs²/(kk·gs³). Time is scaled by the natural angular frequency. In units of kk·gs²/2, the field's work is ls·u/(1 − u), the spring energy is u², and their difference is the squared scaled speed during the pulse.
-/

open Real

namespace LandingAnElectrostaticSwitchAtZero

/-- The electrostatic force at travel u, Vs²/2 times the derivative of the capacitance with respect to travel, equals es·As·Vs²/(2(gs − u)²). -/
theorem electrostatic_force_from_capacitance (u gs es As Vs : ℝ) (hu : 0 < u) (hgs : 0 < gs) (hes : 0 < es) (hAs : 0 < As)
    (hVs : 0 < Vs) (hne : gs - u ≠ 0) (hne1 : 2 * (gs - u) ^ 2 ≠ 0) :
    deriv (fun u ↦ es * As / (gs - u)) u * Vs ^ 2 / 2 = es * As * Vs ^ 2 / (2 * (gs - u) ^ 2) := by
  have hder : HasDerivAt (fun u ↦ es * As / (gs - u)) _ u :=
    (hasDerivAt_const _ (es * As)).fun_div ((hasDerivAt_id' _).const_sub gs) hne
  rw [hder.deriv]
  field_simp
  ring

/-- Half the derivative with respect to u of the squared scaled speed ls·u/(1 − u) − u² equals the scaled net force during the pulse: the electrostatic pull ls/(2(1 − u)²) minus the spring force u. -/
theorem half_derivative_of_squared_speed_eq_net_force (u ls : ℝ) (hu : 0 < u) (hls : 0 < ls) (hne : 1 - u ≠ 0) (hne1 : 2 * (1 - u) ^ 2 ≠ 0) :
    deriv (fun u ↦ ls * u / (1 - u) - u ^ 2) u / 2 = ls / (2 * (1 - u) ^ 2) - u := by
  have hder : HasDerivAt (fun u ↦ ls * u / (1 - u) - u ^ 2) _ u :=
    (((hasDerivAt_id' _).const_mul ls).fun_div ((hasDerivAt_id' _).const_sub 1) hne).fun_sub ((hasDerivAt_id' _).fun_pow 2)
  rw [hder.deriv]
  field_simp
  ring

/-- The squared scaled speed during the pulse, field work minus spring energy, factors as u·(ls − u(1 − u))/(1 − u). -/
theorem squared_speed_factorization (u ls : ℝ) (hu : 0 < u) (hls : 0 < ls) (hne : 1 - u ≠ 0) :
    ls * u / (1 - u) - u ^ 2 = u * (ls - u * (1 - u)) / (1 - u) := by
  field_simp

/-- With R = kk·gs·xs²/(es·As·Vs²), the work of the field from the rest position to the switch-off travel gs·R/(1 + R) equals the spring energy at the stop, kk·xs²/2. -/
theorem field_work_to_switch_off_eq_spring_energy_at_stop (gs es As Vs kk xs : ℝ) (hgs : 0 < gs) (hes : 0 < es) (hAs : 0 < As) (hVs : 0 < Vs)
    (hkk : 0 < kk) (hxs : 0 < xs)
    (hne : gs - gs * (kk * gs * xs ^ 2 / (es * As * Vs ^ 2)) / (1 + kk * gs * xs ^ 2 / (es * As * Vs ^ 2)) ≠ 0) :
    es * As * Vs ^ 2 / 2 * (1 / (gs - gs * (kk * gs * xs ^ 2 / (es * As * Vs ^ 2)) / (1 + kk * gs * xs ^ 2 / (es * As * Vs ^ 2))) - 1 / gs) = kk * xs ^ 2 / 2 := by
  field_simp
  ring

/-- The scaled work of the field for a switch-off at u, minus that for a switch-off at s, equals ls·(u − s)/((1 − u)(1 − s)). -/
theorem field_work_difference_between_switch_off_points (u s ls : ℝ) (hu : 0 < u) (hs : 0 < s) (hls : 0 < ls) (hne : 1 - u ≠ 0)
    (hne1 : 1 - s ≠ 0) (hne2 : (1 - u) * (1 - s) ≠ 0) :
    ls * u / (1 - u) - ls * s / (1 - s) = ls * (u - s) / ((1 - u) * (1 - s)) := by
  field_simp
  ring

end LandingAnElectrostaticSwitchAtZero
